import Mathlib

/-!
# Free-electron density in a semiconductor with partly compensated deep acceptors

A neutral semiconductor, such as manganese-doped GaN, in equilibrium at temperature T contains independent deep acceptors (density na, level E_A) and fewer shallow donors (density nd). The Fermi level E_F lies deep in the gap; z = (E−E_F)/(k_BT) for a conduction state of energy E.

Mass action gives the electron density n as s1 times the filled-to-empty acceptor ratio, where s1 = g·N_c·exp(−(E_c−E_A)/(k_BT)). Here g is the empty-to-filled degeneracy ratio, E_c the conduction-band edge and N_c ∝ T^(3/2) the effective density of states.

Neutrality makes the filled-acceptor density nd+dl, where dl is the hole density minus the free-electron and neutral-donor densities. Thus n = G(dl) = s1·(nd+dl)/(na−nd−dl); neglecting dl gives n₀ = s1·nd/(na−nd).

For the temperature dependence, E_c−E_A = e0−βT is assumed, with b = 1/(k_BT), bt = β/k_B and constant c0 = g·N_c·T^(−3/2)·nd/(na−nd).
-/

open Real

namespace FreeElectronDensityInASemiconductor

/-- For a state above the Fermi level, the Boltzmann factor exp(−z) exceeds the Fermi occupation 1/(1 + exp z) by a fraction of itself equal to that occupation. -/
theorem boltzmann_fractional_excess_eq_fermi_occupation (z : ℝ) (hz : 0 < z) :
    1 - 1 / (1 + exp z) / exp (-z) = 1 / (1 + exp z) := by
  simp only [Real.exp_add, Real.exp_sub, Real.exp_neg]
  field_simp
  ring

/-- The mass-action expression na·n/(n + s1) for the density of filled acceptors equals the donor density nd when n = n₀. -/
theorem filled_acceptor_density_at_n0_eq_donor_density (na nd s1 : ℝ) (hna : 0 < na) (hnd : 0 < nd) (hs1 : 0 < s1)
    (hne : s1 * nd / (na - nd) + s1 ≠ 0) (hne1 : na - nd ≠ 0) :
    na * (s1 * nd / (na - nd)) / (s1 * nd / (na - nd) + s1) = nd := by
  grind

/-- For a positive charge-balance term dl, the relative difference G(dl)/G(0) − 1, in which s1 cancels, equals dl·na/(nd·(na − nd − dl)). -/
theorem relative_shift_of_electron_density_from_neglected_charge (na nd dl : ℝ) (hna : 0 < na) (hnd : 0 < nd) (hdl : 0 < dl) (hne : nd / (na - nd) ≠ 0)
    (hne1 : na - nd - dl ≠ 0) (hne2 : na - nd ≠ 0) (hne3 : nd * (na - nd - dl) ≠ 0) :
    (nd + dl) / (na - nd - dl) / (nd / (na - nd)) - 1 = dl * na / (nd * (na - nd - dl)) := by
  field_simp
  ring

/-- At fixed na and s1, the logarithmic derivative (nd/n₀)·∂n₀/∂nd of the electron density with respect to the donor density equals na/(na − nd). -/
theorem relative_sensitivity_of_n0_to_donor_density (na nd s1 : ℝ) (hna : 0 < na) (hnd : 0 < nd) (hs1 : 0 < s1)
    (hne : s1 * nd / (na - nd) ≠ 0) (hne1 : na - nd ≠ 0) :
    nd * deriv (fun nd ↦ s1 * nd / (na - nd)) nd / (s1 * nd / (na - nd)) = na / (na - nd) := by
  have hder : HasDerivAt (fun nd ↦ s1 * nd / (na - nd)) _ nd :=
    ((hasDerivAt_id' _).const_mul s1).fun_div ((hasDerivAt_id' _).const_sub na) hne1
  rw [hder.deriv]
  field_simp
  ring

/-- At fixed nd and s1, the logarithmic derivative (na/n₀)·∂n₀/∂na of the electron density with respect to the acceptor density equals −na/(na − nd). -/
theorem relative_sensitivity_of_n0_to_acceptor_density (na nd s1 : ℝ) (hna : 0 < na) (hnd : 0 < nd) (hs1 : 0 < s1)
    (hne : s1 * nd / (na - nd) ≠ 0) (hne1 : na - nd ≠ 0) :
    na * deriv (fun na ↦ s1 * nd / (na - nd)) na / (s1 * nd / (na - nd)) = (-na) / (na - nd) := by
  have hder : HasDerivAt (fun na ↦ s1 * nd / (na - nd)) _ na :=
    (hasDerivAt_const _ (s1 * nd)).fun_div ((hasDerivAt_id' _).sub_const nd) hne1
  rw [hder.deriv]
  field_simp
  ring

/-- The expression ln c0 − b·(e0 − bt/b) for ln(n₀·T^(−3/2)) has derivative −e0 with respect to b = 1/(k_BT). The slope is thus minus the separation E_c − E_A extrapolated linearly to zero temperature. -/
theorem arrhenius_slope_eq_neg_zero_temperature_separation (b e0 bt c0 : ℝ) (hb : 0 < b) (he0 : 0 < e0) (hbt : 0 < bt) (hc0 : 0 < c0) :
    deriv (fun b ↦ log c0 - b * (e0 - bt / b)) b = -e0 := by
  have hder : HasDerivAt (fun b ↦ log c0 - b * (e0 - bt / b)) _ b :=
    ((hasDerivAt_id' _).fun_mul (((hasDerivAt_const _ bt).fun_div (hasDerivAt_id' _) (by positivity)).const_sub e0)).const_sub (log c0)
  rw [hder.deriv]
  field_simp
  ring

end FreeElectronDensityInASemiconductor
